import Mathlib

/-!
# Ideal-gas term and three-site geometry in the HNC pressure of a molecular liquid

The hypernetted-chain (HNC) free-energy functional of 3D-RISM describes a liquid of rigid molecules made of sites, at bulk density ρ and temperature T. Each site contributes the ideal-gas free-energy density ρk_BT·(x ln x − (x − 1)), where x is its local density divided by ρ; log is the natural logarithm.

The functional's pressure involves the small-wavenumber expansion of the intramolecular matrix sin(k·d_ab)/(k·d_ab), with d_ab the distance between sites a and b. Its k² coefficient is the matrix M₂ with entries −d_ab²/6. Three non-collinear sites are placed in a plane at r₁ = (0, 0), r₂ = (aa, 0) and r₃ = (bb, dd), with aa, bb, dd positive. Thus d₁₂² = aa², d₁₃² = bb² + dd² and d₂₃² = (aa − bb)² + dd². The vector v = (−v2 − v3, v2, v3) assigns the sites weights that sum to zero.
-/

open Real

namespace IdealGasTermAndThreeSite

/-- For positive relative density x, the derivative with respect to x of the ideal-gas free-energy density in units of ρk_BT, x ln x − (x − 1), is ln x. -/
theorem ideal_gas_term_deriv_eq_log (x : ℝ) (hx : 0 < x) :
    deriv (fun x ↦ x * log x - (x - 1)) x = log x := by
  have hder : HasDerivAt (fun x ↦ x * log x - (x - 1)) _ x :=
    ((hasDerivAt_id' _).fun_mul ((hasDerivAt_id' _).log (by positivity))).fun_sub ((hasDerivAt_id' _).sub_const 1)
  rw [hder.deriv]
  field_simp
  ring

/-- For the three sites and weights v summing to zero, the quadratic form vᵀM₂v = −(2/6)·Σ_{a<b} v_a v_b d_ab² equals one third of the squared length of Σ_a v_a r_a = (v2·aa + v3·bb, v3·dd). -/
theorem three_site_quadratic_form_eq_third_of_squared_norm (aa bb dd v2 v3 : ℝ) (haa : 0 < aa) (hbb : 0 < bb) (hdd : 0 < dd) :
    (-(2 / 6)) * (((-v2) - v3) * v2 * aa ^ 2 + ((-v2) - v3) * v3 * (bb ^ 2 + dd ^ 2) + v2 * v3 * ((aa - bb) ^ 2 + dd ^ 2)) = ((v2 * aa + v3 * bb) ^ 2 + (v3 * dd) ^ 2) / 3 := by
  ring

end IdealGasTermAndThreeSite
